import Mathlib

/-!
# Fracturing a metal shape into rectangles: corner count and ring area

A connected metal shape with horizontal and vertical sides is divided into rectangles, one per flash of a shaped-beam writer. It has nh holes and nv reflex vertices (metal fills three quarter turns); at nw of these, three rectangle corners meet, at the others one. Cuts are extended as far as they run straight through the interior: ns is their number, nx the number of their crossings. Premises are the counts nv + 4 − 4·nh for convex vertices and 2·ns − nv − nw for T-junctions, where a cut ends on a side or a perpendicular cut. A convex vertex holds one rectangle corner, a T-junction two, a crossing four.

The second shape is a square ring with a centred square hole of side sb and metal of width sd, so its outer side is 2·sd + sb. Its four rectangles each measure sd by sd + sb.
-/

open Real

namespace FracturingAMetalShapeIntoRectangles

/-- A quarter of the total number of rectangle corners, written with the given counts of convex vertices and T-junctions, equals the number of cuts plus the number of crossings plus one minus the number of holes. -/
theorem quarter_of_corner_count_eq_cuts_add_crossings_add_one_sub_holes (nv nh ns nx nw : ℝ) (hnv : 0 < nv) (hnh : 0 < nh) (hns : 0 < ns) (hnx : 0 < nx)
    (hnw : 0 < nw) :
    (nv + 4 - 4 * nh + nv + 2 * nw + 2 * (2 * ns - nv - nw) + 4 * nx) / 4 = ns + nx + 1 - nh := by
  ring

/-- The total area of four rectangles measuring sd by sd + sb equals the area of the outer square minus the area of the square hole. -/
theorem four_rectangles_area_eq_square_ring_area (sd sb : ℝ) (hsd : 0 < sd) (hsb : 0 < sb) :
    4 * sd * (sd + sb) = (2 * sd + sb) ^ 2 - sb ^ 2 := by
  ring

end FracturingAMetalShapeIntoRectangles
